import Mathlib

/-!
# Fragility index of a Vogel–Fulcher–Tammann liquid

The relaxation time τ of an undercooled liquid is assumed to follow the Vogel–Fulcher–Tammann (VFT) law τ = τ0·exp(D·T0/(T − T0)) at absolute temperature T > T0. Here τ0 is a constant time, D the dimensionless strength parameter and T0 the temperature at which the law diverges. At the glass transition temperature Tg, τ equals a chosen reference time τg > τ0.

The other symbols are u = 1/T, x = Tg/T, r = T0/Tg, M = log₁₀(τg/τ0) and Lam = ln(τg/τ0) = M·ln 10. The fragility index is the derivative of log₁₀ τ with respect to Tg/T at Tg. It is written mf where it is expressed through M and D, and m where it is a variable of its own. The number n counts the decades by which τ lies below τg. In the formulas, log is the natural logarithm.
-/

open Real

namespace FragilityIndexOfAVogelFulcher

/-- The derivative of the VFT exponent with respect to the inverse temperature u is D·T0/(1 − T0·u)². -/
theorem vft_exponent_deriv_wrt_inverse_temperature (D T0 u : ℝ) (hD : 0 < D) (hT0 : 0 < T0) (hu : 0 < u) (hne : 1 / u - T0 ≠ 0)
    (hne1 : (1 - T0 * u) ^ 2 ≠ 0) :
    deriv (fun u ↦ D * T0 / (1 / u - T0)) u = D * T0 / (1 - T0 * u) ^ 2 := by
  have hder : HasDerivAt (fun u ↦ D * T0 / (1 / u - T0)) _ u :=
    (hasDerivAt_const _ (D * T0)).fun_div (((hasDerivAt_const _ 1).fun_div (hasDerivAt_id' _) (by positivity)).sub_const T0) hne
  rw [hder.deriv]
  field_simp
  ring

/-- The apparent activation energy of the VFT law divided by the Boltzmann constant, written as −T² times the derivative of the exponent with respect to T, equals D·T0·T²/(T − T0)². -/
theorem vft_activation_energy_over_boltzmann_constant (D T T0 : ℝ) (hD : 0 < D) (hT : 0 < T) (hT0 : 0 < T0) (hne : T - T0 ≠ 0)
    (hne1 : (T - T0) ^ 2 ≠ 0) :
    (-T ^ 2) * deriv (fun T ↦ D * T0 / (T - T0)) T = D * T0 * T ^ 2 / (T - T0) ^ 2 := by
  have hder : HasDerivAt (fun T ↦ D * T0 / (T - T0)) _ T :=
    (hasDerivAt_const _ (D * T0)).fun_div ((hasDerivAt_id' _).sub_const T0) hne
  rw [hder.deriv]
  ring

/-- With r = Lam/(D + Lam), the VFT exponent at Tg, D·r/(1 − r), equals Lam. -/
theorem vft_exponent_at_glass_transition (D M Lam r : ℝ) (hD : 0 < D) (hM : 0 < M) (hne : D + Lam ≠ 0) (hne1 : 1 - r ≠ 0)
    (eLam : Lam = M * log 10) (er : r = Lam / (D + Lam)) :
    D * r / (1 - r) = Lam := by
  subst er eLam
  grind

/-- The derivative of log₁₀(τ/τ0) with respect to x = Tg/T at x = 1 is M + ln 10·M²/D for the VFT law. -/
theorem fragility_index_from_vft_slope (D M mf : ℝ) (hD : 0 < D) (hM : 0 < M)
    (hne : log 10 * (1 / 1 - M * log 10 / (D + M * log 10)) ≠ 0) (hne1 : D + M * log 10 ≠ 0)
    (emf : mf = M + log 10 * M ^ 2 / D) :
    deriv (fun x ↦ D * (M * log 10 / (D + M * log 10)) / (log 10 * (1 / x - M * log 10 / (D + M * log 10)))) 1 = mf := by
  subst emf
  have hder : HasDerivAt (fun x ↦ D * (M * log 10 / (D + M * log 10)) / (log 10 * (1 / x - M * log 10 / (D + M * log 10)))) _ 1 :=
    (hasDerivAt_const _ (D * (M * log 10 / (D + M * log 10)))).fun_div ((((hasDerivAt_const _ 1).fun_div (hasDerivAt_id' _) (by positivity)).sub_const (M * log 10 / (D + M * log 10))).const_mul (log 10)) (by positivity)
  rw [hder.deriv]
  grind

/-- For the VFT law, log₁₀(τ/τ0) as a function of x = Tg/T can be written with mf and M alone, as M²·x/(mf − (mf − M)·x). -/
theorem vft_curve_in_terms_of_fragility (x D M mf Lam r : ℝ) (hx : 0 < x) (hD : 0 < D) (hM : 0 < M) (hne : D + Lam ≠ 0)
    (hne1 : log 10 * (1 / x - r) ≠ 0) (hne2 : mf - (mf - M) * x ≠ 0)
    (emf : mf = M + log 10 * M ^ 2 / D) (eLam : Lam = M * log 10) (er : r = Lam / (D + Lam)) :
    D * r / (log 10 * (1 / x - r)) = M ^ 2 * x / (mf - (mf - M) * x) := by
  subst er eLam emf
  field_simp
  ring

/-- The VFT value of log₁₀(τ/τ0) minus the value M·x of the Arrhenius liquid with the same τ0, τg and Tg equals M·(m − M)·x·(x − 1)/(m − (m − M)·x). -/
theorem vft_minus_arrhenius_log_relaxation_time (x M m : ℝ) (hx : 0 < x) (hM : 0 < M) (hm : 0 < m) (hne : m - (m - M) * x ≠ 0) :
    M ^ 2 * x / (m - (m - M) * x) - M * x = M * (m - M) * x * (x - 1) / (m - (m - M) * x) := by
  grind

/-- At the temperature T = Tg·(1 + M·n/(m·(M − n))), the VFT curve gives log₁₀(τ/τ0) = M − n, so τ lies n decades below τg. -/
theorem vft_temperature_n_decades_below_reference_time (M m n : ℝ) (hM : 0 < M) (hm : 0 < m) (hn : 0 < n)
    (hne : m - (m - M) * (1 / (1 + M * n / (m * (M - n)))) ≠ 0)
    (hne1 : 1 + M * n / (m * (M - n)) ≠ 0) (hne2 : m * (M - n) ≠ 0) :
    M ^ 2 * (1 / (1 + M * n / (m * (M - n)))) / (m - (m - M) * (1 / (1 + M * n / (m * (M - n))))) = M - n := by
  grind

/-- For the reduced temperature T/Tg = 1 + M·n/(m·(M − n)), the derivative with respect to the number of decades n at n = 0 is 1/m. -/
theorem deriv_reduced_temperature_wrt_decades_at_zero (M m : ℝ) (hM : 0 < M) (hm : 0 < m) (hne : m * (M - 0) ≠ 0) :
    deriv (fun n ↦ 1 + M * n / (m * (M - n))) 0 = 1 / m := by
  have hder : HasDerivAt (fun n ↦ 1 + M * n / (m * (M - n))) _ 0 :=
    (((hasDerivAt_id' _).const_mul M).fun_div (((hasDerivAt_id' _).const_sub M).const_mul m) (by positivity)).const_add 1
  rw [hder.deriv]
  grind

/-- For the strength parameter D = ln 10·M²/(m − M), the relative sensitivity (m/D)·dD/dm at fixed M equals −m/(m − M). -/
theorem relative_sensitivity_of_strength_to_fragility (M m : ℝ) (hM : 0 < M) (hm : 0 < m) (hne : log 10 * M ^ 2 / (m - M) ≠ 0)
    (hne1 : m - M ≠ 0) :
    deriv (fun m ↦ log 10 * M ^ 2 / (m - M)) m * m / (log 10 * M ^ 2 / (m - M)) = (-m) / (m - M) := by
  have hder : HasDerivAt (fun m ↦ log 10 * M ^ 2 / (m - M)) _ m :=
    (hasDerivAt_const _ (log 10 * M ^ 2)).fun_div ((hasDerivAt_id' _).sub_const M) hne1
  rw [hder.deriv]
  field_simp
  ring

/-- The fragility index divided by its excess over M equals 1 + D/Lam. -/
theorem fragility_over_excess_eq_one_add_strength_ratio (D M Lam mf : ℝ) (hD : 0 < D) (hM : 0 < M) (hne : mf - M ≠ 0) (hne1 : Lam ≠ 0)
    (eLam : Lam = M * log 10) (emf : mf = M + log 10 * M ^ 2 / D) :
    mf / (mf - M) = 1 + D / Lam := by
  subst emf eLam
  field_simp
  ring

/-- When the reference time is made ten times longer at fixed τ0 and D, so that M becomes M + 1, the fragility index given by M + ln 10·M²/D changes by 1 + ln 10·(2M + 1)/D. -/
theorem fragility_change_for_tenfold_reference_time (D M mf : ℝ) (hD : 0 < D) (hM : 0 < M) (emf : mf = M + log 10 * M ^ 2 / D) :
    M + 1 + log 10 * (M + 1) ^ 2 / D - mf = 1 + log 10 * (2 * M + 1) / D := by
  subst emf
  ring

end FragilityIndexOfAVogelFulcher
